import Mathlib

/-!
# Cross-section and resistivity of a metal line from the temperature slope of its resistance

A uniform metal line of length Ls and cross-sectional area As carries current along its length. Its resistivity is that of the bulk metal plus a temperature-independent excess d (Matthiessen's rule). Temperature t is counted from a reference temperature, where the bulk resistivity is r0. The bulk resistivity is r0 + s·t, with slope s; for curved bulk data it is r0 + s·t + q·t². Ru is the resistance at t.

For readings at t = 0, 1 and 3 (in units of a fixed temperature step), p0, p1, p3 are the bulk resistivities and g0, g1, g3 the resistances. The weights −4/3, −1/3, 5/3 are the deviations from the mean temperature, so each weighted sum is a least-squares slope times the same constant.

Dimensions are fixed, except under free isotropic expansion with linear coefficient al: Ls and As are then the values at t = 0, and Rexp is the derivative of resistance with respect to t there.
-/

open Real

namespace CrossSectionAndResistivityOfA

/-- The length times the slope of the bulk resistivity, divided by the temperature derivative of the resistance, equals the cross-sectional area of the line. -/
theorem area_from_resistance_slope (Ls As s d r0 t : ℝ) (hLs : 0 < Ls) (hAs : 0 < As) (hs : 0 < s) (hd : 0 < d)
    (hr0 : 0 < r0) (ht : 0 < t) (hne : deriv (fun t ↦ (r0 + s * t + d) * Ls / As) t ≠ 0) :
    Ls * s / deriv (fun t ↦ (r0 + s * t + d) * Ls / As) t = As := by
  have hder : HasDerivAt (fun t ↦ (r0 + s * t + d) * Ls / As) _ t :=
    (((((hasDerivAt_id' _).const_mul s).const_add r0).add_const d).mul_const Ls).div_const As
  rw [hder.deriv]
  field_simp

/-- The resistance times the slope of the bulk resistivity, divided by the temperature derivative of the resistance, equals the resistivity of the line at that temperature. -/
theorem resistivity_from_resistance_slope (Ls As s d r0 t Ru : ℝ) (hLs : 0 < Ls) (hAs : 0 < As) (hs : 0 < s) (hd : 0 < d)
    (hr0 : 0 < r0) (ht : 0 < t) (hne : deriv (fun t ↦ (r0 + s * t + d) * Ls / As) t ≠ 0)
    (eRu : Ru = (r0 + s * t + d) * Ls / As) :
    Ru * s / deriv (fun t ↦ (r0 + s * t + d) * Ls / As) t = r0 + s * t + d := by
  subst eRu
  have hder : HasDerivAt (fun t ↦ (r0 + s * t + d) * Ls / As) _ t :=
    (((((hasDerivAt_id' _).const_mul s).const_add r0).add_const d).mul_const Ls).div_const As
  rw [hder.deriv]
  field_simp

/-- For error-free readings at the three temperatures and a quadratic bulk resistivity, the length times the ratio of the fitted slope of bulk resistivity to that of resistance equals the cross-sectional area. -/
theorem area_from_fitted_slopes_for_quadratic_bulk_resistivity (Ls As s d r0 q p0 g0 p1 g1 p3 g3 : ℝ) (hLs : 0 < Ls) (hAs : 0 < As) (hs : 0 < s)
    (hd : 0 < d) (hr0 : 0 < r0) (hq : 0 < q) (hne : (-4) * g0 / 3 - g1 / 3 + 5 * g3 / 3 ≠ 0)
    (ep0 : p0 = r0) (eg0 : g0 = (p0 + d) * Ls / As) (ep1 : p1 = r0 + s + q)
    (eg1 : g1 = (p1 + d) * Ls / As) (ep3 : p3 = r0 + 3 * s + 9 * q)
    (eg3 : g3 = (p3 + d) * Ls / As) :
    Ls * ((-4) * p0 / 3 - p1 / 3 + 5 * p3 / 3) / ((-4) * g0 / 3 - g1 / 3 + 5 * g3 / 3) = As := by
  subst eg3 ep3 eg1 ep1 eg0 ep0
  grind

/-- For a freely expanding line, the temperature derivative of the resistance at the reference temperature is Ls/As times the difference between the bulk slope and the product of expansion coefficient and line resistivity. -/
theorem resistance_slope_with_thermal_expansion (Ls As s d r0 al Rexp : ℝ) (hLs : 0 < Ls) (hAs : 0 < As) (hs : 0 < s) (hd : 0 < d)
    (hr0 : 0 < r0) (hal : 0 < al) (hne : As * (1 + al * 0) ^ 2 ≠ 0)
    (eRexp : Rexp = deriv (fun t ↦ (r0 + s * t + d) * Ls * (1 + al * t) / (As * (1 + al * t) ^ 2)) 0) :
    Rexp = Ls * (s - al * (r0 + d)) / As := by
  subst eRexp
  have hder : HasDerivAt (fun t ↦ (r0 + s * t + d) * Ls * (1 + al * t) / (As * (1 + al * t) ^ 2)) _ 0 :=
    ((((((hasDerivAt_id' _).const_mul s).const_add r0).add_const d).mul_const Ls).fun_mul (((hasDerivAt_id' _).const_mul al).const_add 1)).fun_div (((((hasDerivAt_id' _).const_mul al).const_add 1).fun_pow 2).const_mul As) (by positivity)
  rw [hder.deriv]
  field_simp
  ring

end CrossSectionAndResistivityOfA
